import Mathlib

/-!
# Dopant diffusivity under interstitial supersaturation

A dopant diffuses only as dopant–interstitial and dopant–vacancy pairs, with pair diffusivities dI and dV. Pairing is in local equilibrium, with mass-action constants kI and kV. Temperature, Fermi level and the interstitial and vacancy concentrations C_I and C_V are uniform, so the dopant diffusivity is D = dI·kI·C_I + dV·kV·C_V.

The symbols cI and cV denote the thermal equilibrium values of C_I and C_V, and sr = C_I/cI is the interstitial supersaturation ratio (sr > 1 under injection). Recombination locally balances an unchanged thermal generation rate, so C_I·C_V = cI·cV, giving C_I = cI·sr and C_V = cV/sr.

The equilibrium diffusivity is D* = dI·kI·cI + dV·kV·cV, and fr = dI·kI·cI/D* is the fraction of it carried by interstitials.
-/

open Real

namespace DopantDiffusivityUnderInterstitialSupersaturation

/-- For positive parameters, with interstitial concentration cI·sr and vacancy concentration cV/sr, the diffusivity ratio D/D* equals fr·sr + (1 − fr)/sr, where fr stands for the equilibrium interstitial fraction dI·kI·cI/(dI·kI·cI + dV·kV·cV). -/
theorem diffusivity_ratio_in_terms_of_interstitial_fraction (sr dI kI cI dV kV cV : ℝ) (hsr : 0 < sr) (hdI : 0 < dI) (hkI : 0 < kI) (hcI : 0 < cI)
    (hdV : 0 < dV) (hkV : 0 < kV) (hcV : 0 < cV) :
    (dI * kI * cI * sr + dV * kV * cV / sr) / (dI * kI * cI + dV * kV * cV) = dI * kI * cI / (dI * kI * cI + dV * kV * cV) * sr + (1 - dI * kI * cI / (dI * kI * cI + dV * kV * cV)) / sr := by
  field_simp
  ring

/-- For positive fr and sr, the relative change of the diffusivity from equilibrium, D/D* − 1 = fr·sr + (1 − fr)/sr − 1, factors as (sr − 1)·(fr·sr − (1 − fr))/sr. -/
theorem diffusivity_ratio_minus_one_factorization (fr sr : ℝ) (hfr : 0 < fr) (hsr : 0 < sr) :
    fr * sr + (1 - fr) / sr - 1 = (sr - 1) * (fr * sr - (1 - fr)) / sr := by
  field_simp
  ring

end DopantDiffusivityUnderInterstitialSupersaturation
